import Mathlib

/-!
# Richardson-plot slopes for temperature-dependent barriers

The saturation current I_s of a metal–semiconductor contact of area S is taken as thermionic emission over a laterally uniform barrier φ_B(T), so that I_s/(S·T²) = A*·exp(−φ_B/(k·T)), with a Richardson constant A* that does not depend on temperature. A Richardson plot shows the logarithm of I_s/(S·T²) against 1/T.

Here x is the inverse temperature 1/T, t is the temperature T, kk is the Boltzmann constant k, and AA is the numerical value of A* in a fixed unit. Barriers are energies, and f is the value of the barrier formula at T = 0. The barrier is f − g·T in the first theorem and f − g·T² in the second, so g is the coefficient of the decrease with T or with T², respectively.
-/

open Real

namespace RichardsonPlotSlopesForTemperatureDependent

/-- For a barrier that falls linearly with temperature, −k times the slope of the Richardson plot equals the barrier line's value extrapolated to T = 0. -/
theorem richardson_slope_of_linear_barrier (x f g kk AA : ℝ) (hx : 0 < x) (hf : 0 < f) (hg : 0 < g) (hkk : 0 < kk) (hAA : 0 < AA) :
    (-kk) * deriv (fun x ↦ log (AA * exp ((-(f - g / x)) * x / kk))) x = f := by
  have hder : HasDerivAt (fun x ↦ log (AA * exp ((-(f - g / x)) * x / kk))) _ x :=
    ((((((hasDerivAt_const _ g).fun_div (hasDerivAt_id' _) (by positivity)).const_sub f).fun_neg.fun_mul (hasDerivAt_id' _)).div_const kk).exp.const_mul AA).log (by positivity)
  rw [hder.deriv]
  field_simp
  ring

/-- For a barrier that falls with the square of the temperature, k times the derivative of φ_B/(k·T) with respect to 1/T equals the barrier at T minus T times its temperature derivative. -/
theorem slope_energy_of_quadratic_barrier (x f g kk : ℝ) (hx : 0 < x) (hf : 0 < f) (hg : 0 < g) (hkk : 0 < kk) :
    kk * deriv (fun x ↦ (f - g / x ^ 2) * x / kk) x = f - g * (1 / x) ^ 2 - 1 / x * deriv (fun t ↦ f - g * t ^ 2) (1 / x) := by
  have hder1 : HasDerivAt (fun x ↦ (f - g / x ^ 2) * x / kk) _ x :=
    ((((hasDerivAt_const _ g).fun_div ((hasDerivAt_id' _).fun_pow 2) (by positivity)).const_sub f).fun_mul (hasDerivAt_id' _)).div_const kk
  have hder2 : HasDerivAt (fun t ↦ f - g * t ^ 2) _ (1 / x) :=
    (((hasDerivAt_id' _).fun_pow 2).const_mul g).const_sub f
  rw [hder1.deriv, hder2.deriv]
  grind

end RichardsonPlotSlopesForTemperatureDependent
